import Mathlib

/-!
# Sensitivity of the saturation voltage of a source-gated transistor

In an n-channel source-gated transistor, the gate faces the source metal across an insulator and a semiconductor film, with capacitances per area ci and cs. For film thickness t and absolute permittivity es, cs = es/t. Fields under the source are assumed vertical, both layers hold no charge except a thin electron sheet at their interface, and no voltage drops between source edge and drain before pinch-off.

Here w is the gate voltage minus the threshold voltage, and b is the source barrier height minus the fixed offset of the sheet's conduction band edge above its quasi-Fermi level, in volts. At drain voltage V, Gauss's law gives the sheet's charge magnitude per area at the source edge as ci(w − V) − cs(V + b). It vanishes at the saturation voltage V_Dsat = γ(w + b) − b, where γ = ci/(ci + cs). All variables are taken positive.
-/

open Real

namespace SensitivityOfTheSaturationVoltageOf

/-- The derivative of the saturation voltage with respect to the gate overdrive w is γ = ci/(ci + cs). -/
theorem saturation_voltage_deriv_gate_overdrive (ci cs w b : ℝ) (hci : 0 < ci) (hcs : 0 < cs) (hw : 0 < w) (hb : 0 < b) :
    deriv (fun w ↦ ci / (ci + cs) * (w + b) - b) w = ci / (ci + cs) := by
  have hder : HasDerivAt (fun w ↦ ci / (ci + cs) * (w + b) - b) _ w :=
    (((hasDerivAt_id' _).add_const b).const_mul (ci / (ci + cs))).sub_const b
  rw [hder.deriv]
  ring

/-- The film thickness t times the derivative of the saturation voltage with respect to t equals ci·cs/(ci + cs)² · (w + b), where cs = es/t. -/
theorem saturation_voltage_log_deriv_film_thickness (ci w b t es : ℝ) (hci : 0 < ci) (hw : 0 < w) (hb : 0 < b) (ht : 0 < t) (hes : 0 < es) :
    t * deriv (fun t ↦ ci / (ci + es / t) * (w + b) - b) t = ci * (es / t) / (ci + es / t) ^ 2 * (w + b) := by
  have hder : HasDerivAt (fun t ↦ ci / (ci + es / t) * (w + b) - b) _ t :=
    (((hasDerivAt_const _ ci).fun_div (((hasDerivAt_const _ es).fun_div (hasDerivAt_id' _) (by positivity)).const_add ci) (by positivity)).mul_const (w + b)).sub_const b
  rw [hder.deriv]
  field_simp
  ring

/-- Doubling the insulator capacitance at fixed film capacitance multiplies the slope γ = ci/(ci + cs) by 2/(1 + γ), with γ taken before the doubling. -/
theorem slope_ratio_on_doubling_insulator_capacitance (ci cs : ℝ) (hci : 0 < ci) (hcs : 0 < cs) :
    2 * ci / (2 * ci + cs) / (ci / (ci + cs)) = 2 / (1 + ci / (ci + cs)) := by
  field_simp
  ring

/-- The derivative of the saturation voltage with respect to the barrier parameter b, at fixed gate overdrive, is −cs/(ci + cs). -/
theorem saturation_voltage_deriv_source_barrier (ci cs w b : ℝ) (hci : 0 < ci) (hcs : 0 < cs) (hw : 0 < w) (hb : 0 < b) :
    deriv (fun b ↦ ci / (ci + cs) * (w + b) - b) b = (-cs) / (ci + cs) := by
  have hder : HasDerivAt (fun b ↦ ci / (ci + cs) * (w + b) - b) _ b :=
    (((hasDerivAt_id' _).const_add w).const_mul (ci / (ci + cs))).fun_sub (hasDerivAt_id' _)
  rw [hder.deriv]
  field_simp
  ring

end SensitivityOfTheSaturationVoltageOf
